import Mathlib

/-!
# Current statistics of the symmetric simple exclusion process

Particles hop symmetrically on a chain, at most one per site, with diffusion coefficient 1. Initially, sites are occupied independently with probability pa left of the origin and pb right of it. For the net current Q across the origin up to time t, macroscopic fluctuation theory gives ln⟨exp(lam·Q)⟩/√t → F(ω) = (1/π)∫ln(1 + ω·exp(−k²))dk as t → ∞. Here lam is the counting parameter and om = ω = pa(1 − pb)(exp(lam) − 1) + pb(1 − pa)(exp(−lam) − 1).

In the two theorems on the cost density (j + rx)²/(4χ) of departures from Fick's law, pa instead denotes the local density ρ, and χ = pa(1 − pa). There, rx = ∂ρ/∂x with x the scaled position, jj is the local current j, pp = ∂H/∂x with H the Lagrange multiplier for particle conservation, and s is a spatial stretch factor.
-/

open Real

namespace CurrentStatisticsOfTheSymmetricSimple

/-- The quantity 1 + ω is the product of 1 − pa + pa·exp(lam), which involves only the left density, and 1 − pb + pb·exp(−lam), which involves only the right density. -/
theorem one_add_omega_factorizes (pa pb lam om : ℝ) (hpa : 0 < pa) (hpb : 0 < pb)
    (eom : om = pa * (1 - pb) * (exp lam - 1) + pb * (1 - pa) * (exp (-lam) - 1)) :
    1 + om = (1 - pa + pa * exp lam) * (1 - pb + pb * exp (-lam)) := by
  subst eom
  simp only [Real.exp_add, Real.exp_sub, Real.exp_neg]
  field_simp
  ring

/-- At the optimal current j = 2χ·pp − rx, the derivative of the cost density (j + rx)²/(4χ) with respect to j equals the multiplier gradient pp. -/
theorem cost_density_deriv_at_optimal_current (pa rx pp : ℝ) (hpa : 0 < pa) (hne : 4 * pa * (1 - pa) ≠ 0) :
    deriv (fun jj ↦ (jj + rx) ^ 2 / (4 * pa * (1 - pa))) (2 * pa * (1 - pa) * pp - rx) = pp := by
  have hder : HasDerivAt (fun jj ↦ (jj + rx) ^ 2 / (4 * pa * (1 - pa))) _ (2 * pa * (1 - pa) * pp - rx) :=
    (((hasDerivAt_id' _).add_const rx).fun_pow 2).div_const (4 * pa * (1 - pa))
  rw [hder.deriv]
  grind

/-- For the optimal current j = 2χ·pp − rx, the derivative of the stretched cost density (s·j + rx/s)²/(4χ) with respect to s at s = 1 equals −2·pp·(rx − χ·pp). -/
theorem stretched_cost_density_deriv_at_one (pa rx pp : ℝ) (hpa : 0 < pa) (hne : 4 * pa * (1 - pa) ≠ 0) :
    deriv (fun s ↦ (s * (2 * pa * (1 - pa) * pp - rx) + rx / s) ^ 2 / (4 * pa * (1 - pa))) 1 = (-2) * pp * (rx - pa * (1 - pa) * pp) := by
  have hder : HasDerivAt (fun s ↦ (s * (2 * pa * (1 - pa) * pp - rx) + rx / s) ^ 2 / (4 * pa * (1 - pa))) _ 1 :=
    ((((hasDerivAt_id' _).mul_const (2 * pa * (1 - pa) * pp - rx)).fun_add ((hasDerivAt_const _ rx).fun_div (hasDerivAt_id' _) (by positivity))).fun_pow 2).div_const (4 * pa * (1 - pa))
  rw [hder.deriv]
  grind

/-- The expression ω − ω²/(√2)³, the first two terms of the series of √π·F(ω), has derivative pa − pb with respect to lam at lam = 0. -/
theorem two_term_generating_function_deriv_at_zero (pa pb : ℝ) (hpa : 0 < pa) (hpb : 0 < pb) :
    deriv (fun lam ↦ pa * (1 - pb) * (exp lam - 1) + pb * (1 - pa) * (exp (-lam) - 1) - (pa * (1 - pb) * (exp lam - 1) + pb * (1 - pa) * (exp (-lam) - 1)) ^ 2 / (√2) ^ 3) 0 = pa - pb := by
  have hder : HasDerivAt (fun lam ↦ pa * (1 - pb) * (exp lam - 1) + pb * (1 - pa) * (exp (-lam) - 1) - (pa * (1 - pb) * (exp lam - 1) + pb * (1 - pa) * (exp (-lam) - 1)) ^ 2 / (√2) ^ 3) _ 0 :=
    ((((hasDerivAt_id' _).exp.sub_const 1).const_mul (pa * (1 - pb))).fun_add (((hasDerivAt_id' _).fun_neg.exp.sub_const 1).const_mul (pb * (1 - pa)))).fun_sub ((((((hasDerivAt_id' _).exp.sub_const 1).const_mul (pa * (1 - pb))).fun_add (((hasDerivAt_id' _).fun_neg.exp.sub_const 1).const_mul (pb * (1 - pa)))).fun_pow 2).div_const ((√2) ^ 3))
  rw [hder.deriv]
  simp
  ring

/-- The parameter ω equals its counterpart for independent walkers, pa(exp(lam) − 1) + pb(exp(−lam) − 1), minus the exclusion term 2·pa·pb·(cosh(lam) − 1). -/
theorem omega_eq_independent_walkers_sub_exclusion_term (pa pb lam om : ℝ) (hpa : 0 < pa) (hpb : 0 < pb)
    (eom : om = pa * (1 - pb) * (exp lam - 1) + pb * (1 - pa) * (exp (-lam) - 1)) :
    om = pa * (exp lam - 1) + pb * (exp (-lam) - 1) - 2 * pa * pb * (cosh lam - 1) := by
  subst eom
  simp only [Real.sinh_eq, Real.cosh_eq, Real.tanh_eq_sinh_div_cosh]
  field_simp
  ring

end CurrentStatisticsOfTheSymmetricSimple
